import Mathlib

/-!
# Algebraic steps for one-loop vacuum polarisation and the 2S level shift

One-loop vacuum polarisation by a fermion of mass m adds the Uehling potential to the Coulomb attraction of a point nucleus. A nonrelativistic one-electron atom is perturbed by it to first order.

In the loop identities, real numbers stand in for four-momenta: q is the photon momentum, and x is the Feynman parameter. In the denominator identity p is the original loop momentum; in the numerator identity p is the shifted one, the original being p − xq.

The Uehling potential is a weighted sum of Yukawa components κ²exp(−κr)/(4πr), with r the distance from the nucleus and κ ≥ 2m. With a the atom's Bohr radius, y = 1/(κa) is a component's decay length divided by a. The 2S density relative to its value at the nucleus is (1 − r/a + r²/(4a²))exp(−r/a). Its three terms' averages over a component are taken as given.
-/

open Real

namespace AlgebraicStepsForOneLoopVacuum

/-- The loop denominators p² − m² and (p + q)² − m², weighted by 1 − x and x, add up to (p + xq)² − Δ, where Δ = m² − x(1 − x)q². The momenta are real numbers here. -/
theorem feynman_denominator_completed_square (x m p q : ℝ) (hx : 0 < x) (hm : 0 < m) :
    (1 - x) * (p ^ 2 - m ^ 2) + x * ((p + q) ^ 2 - m ^ 2) = (p + x * q) ^ 2 - (m ^ 2 - x * (1 - x) * q ^ 2) := by
  ring

/-- The product of the two fermion momenta p − xq and p + (1 − x)q, averaged over the two signs of the shifted momentum p, equals p² − x(1 − x)q². The momenta are real numbers here. -/
theorem loop_momentum_product_even_part (x p q : ℝ) (hx : 0 < x) :
    ((p - x * q) * (p + (1 - x) * q) + ((-p) - x * q) * ((-p) + (1 - x) * q)) / 2 = p ^ 2 - x * (1 - x) * q ^ 2 := by
  ring

/-- For y > 0, the three terms 1/(1 + y)², −2y/(1 + y)³ and 3y²/(2(1 + y)⁴) of the relative 2S density averaged over a Yukawa component add up to (1 + y²/2)/(1 + y)⁴. -/
theorem sum_of_2s_yukawa_average_terms (y : ℝ) (hy : 0 < y) :
    1 / (1 + y) ^ 2 - 2 * y / (1 + y) ^ 3 + 3 * y ^ 2 / (2 * (1 + y) ^ 4) = (1 + y ^ 2 / 2) / (1 + y) ^ 4 := by
  field_simp
  ring

end AlgebraicStepsForOneLoopVacuum
